import Mathlib

/-!
# Steps in the golden-rule damping rate of particles and holes in a dilute Fermi gas

A uniform two-component Fermi gas has atoms of mass M, s-wave scattering length aa and Fermi wave number kf; hb is ħ. Each component has density n = kf³/(6π²) and Fermi energy E_F = hb²kf²/(2M). Opposite components collide with contact coupling g = 4π·hb²·aa/M and cross section σ = 4π·aa². The golden rule gives the lifetime τ of a mode's occupation, with 1/τ the sum of the out- and in-scattering rates.

The wave number q is the relative one of a pair or that of a single atom, as indicated; x is a hole's wave number divided by kf. In a collision 1 + 2 ↔ 3 + 4, y1, y2, y3 and y4 = y1 + y2 − y3 are energies measured from the chemical potential, and wp = y4 − y2 is the energy transfer, all in units of k_BT. Write f(y) = 1/(eʸ + 1) and b(wp) = 1/(exp(wp) − 1).
-/

open Real

namespace StepsInTheGoldenRuleDamping

/-- For a pair with relative wave number q and relative energy E = hb²q²/M, the golden-rule expression (2π/hb)·g² times the density of states q²/(2π²·dE/dq) equals σ times the relative speed 2·hb·q/M. -/
theorem golden_rule_pair_rate_eq_cross_section_mul_relative_speed (hb M aa q : ℝ) (hhb : 0 < hb) (hM : 0 < M) (haa : 0 < aa) (hq : 0 < q)
    (hne : deriv (fun q ↦ hb ^ 2 * q ^ 2 / M) q ≠ 0) :
    2 * π / hb * (4 * π * hb ^ 2 * aa / M) ^ 2 * q ^ 2 / (2 * π ^ 2) / deriv (fun q ↦ hb ^ 2 * q ^ 2 / M) q = 4 * π * aa ^ 2 * 2 * hb * q / M := by
  have hder : HasDerivAt (fun q ↦ hb ^ 2 * q ^ 2 / M) _ q :=
    (((hasDerivAt_id' _).fun_pow 2).const_mul (hb ^ 2)).div_const M
  rw [hder.deriv]
  field_simp
  ring

/-- With energy conserved, the occupation factor (1 − f(y2))·f(y3)·f(y4) for scattering into mode 1 equals exp(−y1) times the factor f(y2)·(1 − f(y3))·(1 − f(y4)) for scattering out of it. -/
theorem in_scattering_factor_eq_boltzmann_mul_out_scattering_factor (y1 y2 y3 : ℝ) :
    (1 - 1 / (exp y2 + 1)) / (exp y3 + 1) / (exp (y1 + y2 - y3) + 1) = exp (-y1) / (exp y2 + 1) * (1 - 1 / (exp y3 + 1)) * (1 - 1 / (exp (y1 + y2 - y3) + 1)) := by
  simp only [Real.exp_add, Real.exp_sub, Real.exp_neg]
  field_simp
  ring

/-- The constants from the golden rule, the angular average and the change from wave numbers to energies in the integral for ħ/τ combine to (2/π)·(kf·aa)²/E_F. -/
theorem collision_integral_prefactor_in_fermi_units (hb M aa kf : ℝ) (hhb : 0 < hb) (hM : 0 < M) (haa : 0 < aa) (hkf : 0 < kf) :
    2 * π * (4 * π * hb ^ 2 * aa / M) ^ 2 * (4 * π) ^ 3 / (2 * π) ^ 6 / (8 * π) * (M / hb ^ 2) ^ 3 = 2 / π * (kf * aa) ^ 2 / (hb ^ 2 * kf ^ 2 / (2 * M)) := by
  field_simp
  ring

/-- The expression (1 − x²)²/(2π), which is the zero-temperature amplitude damping ħ/(2τ) of a hole in units of (kf·aa)²·E_F, equals its form near the Fermi surface, (2/π)·(x − 1)², times ((1 + x)/2)². -/
theorem hole_damping_eq_fermi_surface_form_mul_depth_factor (x : ℝ) (hx : 0 < x) :
    (1 - x ^ 2) ^ 2 / (2 * π) = 2 / π * (x - 1) ^ 2 * ((1 + x) / 2) ^ 2 := by
  ring

/-- For an atom with wave number q and speed v = hb·q/M, the classical collision width hb·n·σ·v equals (4/(3π))·(kf·aa)²·E_F·q/kf. -/
theorem classical_collision_width_in_fermi_units (hb M aa q kf : ℝ) (hhb : 0 < hb) (hM : 0 < M) (haa : 0 < aa) (hq : 0 < q) (hkf : 0 < kf) :
    hb * (kf ^ 3 / (6 * π ^ 2)) * 4 * π * aa ^ 2 * hb * q / M = 4 / (3 * π) * (kf * aa) ^ 2 * (hb ^ 2 * kf ^ 2 / (2 * M)) * q / kf := by
  field_simp
  ring

/-- For wp > 0, the probability f(y2)·(1 − f(y2 + wp)) that the partner's lower state is occupied and its upper state empty equals (1 + b(wp))·(f(y2) − f(y2 + wp)). -/
theorem partner_excitation_factor_eq_one_add_bose_mul_fermi_difference (wp y2 : ℝ) (hwp : 0 < wp) (hne : exp wp - 1 ≠ 0) :
    (1 - 1 / (exp (y2 + wp) + 1)) / (exp y2 + 1) = (1 + 1 / (exp wp - 1)) * (1 / (exp y2 + 1) - 1 / (exp (y2 + wp) + 1)) := by
  simp only [Real.exp_add, Real.exp_sub, Real.exp_neg]
  field_simp
  ring

/-- For wp > 0, the probability (1 − f(y2))·f(y2 + wp) that the partner's lower state is empty and its upper state occupied equals b(wp)·(f(y2) − f(y2 + wp)). -/
theorem partner_deexcitation_factor_eq_bose_mul_fermi_difference (wp y2 : ℝ) (hwp : 0 < wp) (hne : exp wp - 1 ≠ 0) :
    (1 - 1 / (exp y2 + 1)) / (exp (y2 + wp) + 1) = 1 / (exp wp - 1) * (1 / (exp y2 + 1) - 1 / (exp (y2 + wp) + 1)) := by
  simp only [Real.exp_add, Real.exp_sub, Real.exp_neg]
  field_simp
  ring

end StepsInTheGoldenRuleDamping
